import Mathlib

/-!
# The cubic well of a current-biased Josephson junction

An undamped Josephson junction with critical current I_c is biased by a current jI_c, with j < 1. Its phase φ moves like a particle of mass m in the potential V = −E_J(cos φ + jφ), where E_J is the Josephson energy. For 1 − j ≪ 1 this is modelled, up to a constant, by the cubic V/E_J = (1 − j)u − u³/6, with u = φ − π/2. Its minimum lies at u = −√(2(1 − j)), and x is the phase measured from there.

In the first theorem, ww stands for √(2(1 − j)), so that ww²/2 = 1 − j and u = x − ww. In the other two, ww stands for x₀ = 3√(2(1 − j)), and x²(1 − x/ww)/2 is the potential measured from the minimum in units of mω₀² = E_J√(2(1 − j)), with ω₀ the small-oscillation frequency.
-/

open Real

namespace TheCubicWellOfACurrent

/-- With ww = √(2(1 − j)) > 0, the cubic potential at u = x − ww minus its value at u = −ww equals (ww/2)x²(1 − x/(3ww)), in units of E_J. -/
theorem cubic_potential_measured_from_minimum (ww x : ℝ) (hww : 0 < ww) :
    ww ^ 2 / 2 * (x - ww) - (x - ww) ^ 3 / 6 - (ww ^ 2 / 2 * (-ww) + ww ^ 3 / 6) = ww / 2 * x ^ 2 * (1 - x / (3 * ww)) := by
  field_simp
  ring

/-- With ww = x₀ > 0, the derivative of the potential x²(1 − x/x₀)/2 with respect to x vanishes at x = 2x₀/3. -/
theorem cubic_potential_stationary_at_two_thirds_x0 (ww : ℝ) (hww : 0 < ww) :
    deriv (fun x ↦ x ^ 2 * (1 - x / ww) / 2) (2 * ww / 3) = 0 := by
  have hder : HasDerivAt (fun x ↦ x ^ 2 * (1 - x / ww) / 2) _ (2 * ww / 3) :=
    (((hasDerivAt_id' _).fun_pow 2).fun_mul (((hasDerivAt_id' _).div_const ww).const_sub 1)).div_const 2
  rw [hder.deriv]
  field_simp
  ring

/-- With ww = x₀ > 0, the potential at the barrier top x = 2x₀/3 equals 2x₀²/27, in units of mω₀². -/
theorem cubic_barrier_height (ww : ℝ) (hww : 0 < ww) :
    (2 * ww / 3) ^ 2 * (1 - 2 * ww / 3 / ww) / 2 = 2 * ww ^ 2 / 27 := by
  field_simp
  ring

end TheCubicWellOfACurrent
